import Mathlib

/-!
# Vacuum-polarisation and nuclear-size corrections to the diamagnetic shielding of a hydrogen-like ion

A spinless electron occupies an ns state of a point nucleus of charge Z (atomic units; al is the fine-structure constant α, n the principal quantum number). Its diamagnetic shielding is σ = (α²/3)⟨1/r⟩, unperturbed σ₀ = α²Z/(3n²). A weak spherical potential V changes it by δσ = −(α²/3)∂⟨V⟩/∂Z at fixed V. For a contact potential bδ³(r), ⟨V⟩ = bZ³/(πn³). In the last theorem b is instead the radius of a uniformly charged nucleus, treated as a contact potential of strength 2πZb²/5.

For the Uehling vacuum-polarisation potential, δσ is its contact value times a range factor depending on x = Zα. For 1s this factor is (5/6)∫₁^∞ w(t)k dt, with Uehling weight w, kernel k = (3t+x)/(t+x)³ and u = 1/t. For ns its x² coefficient is 5(5n²+1)/(14n²). These formulas are taken as premises.
-/

open Real

namespace VacuumPolarisationAndNuclearSizeCorrections

/-- For a contact potential of fixed strength b > 0, −α²/3 times the Z derivative of the expectation value bZ³/(πn³) equals −α²bZ²/(πn³), the first-order change in shielding. -/
theorem contact_shielding_change_from_charge_derivative (Z al b n : ℝ) (hZ : 0 < Z) (hal : 0 < al) (hb : 0 < b) (hn : 0 < n) :
    (-al ^ 2) / 3 * deriv (fun Z ↦ b * Z ^ 3 / (π * n ^ 3)) Z = (-al ^ 2) * b * Z ^ 2 / (π * n ^ 3) := by
  have hder : HasDerivAt (fun Z ↦ b * Z ^ 3 / (π * n ^ 3)) _ Z :=
    (((hasDerivAt_id' _).fun_pow 3).const_mul b).div_const (π * n ^ 3)
  rw [hder.deriv]
  ring

/-- For a contact potential of strength b > 0, the shielding change −α²bZ²/(πn³) divided by the unperturbed shielding α²Z/(3n²) equals −3bZ/(πn). -/
theorem contact_relative_shielding_change (Z al b n : ℝ) (hZ : 0 < Z) (hal : 0 < al) (hb : 0 < b) (hn : 0 < n) :
    (-al ^ 2) * b * Z ^ 2 / (π * n ^ 3) / (al ^ 2 * Z / (3 * n ^ 2)) = (-3) * b * Z / (π * n) := by
  field_simp

/-- For positive x and u, the substitution t = 1/u turns the 1s kernel (3t+x)/(t+x)³ into u²(3+xu)/(1+xu)³. -/
theorem range_kernel_in_reciprocal_variable (x u : ℝ) (hx : 0 < x) (hu : 0 < u) :
    (3 * (1 / u) + x) / (1 / u + x) ^ 3 = u ^ 2 * (3 + x * u) / (1 + x * u) ^ 3 := by
  field_simp

/-- For positive x and t, the x derivative of the 1s kernel (3t+x)/(t+x)³ is −(8t+2x)/(t+x)⁴. -/
theorem range_kernel_x_derivative (x t : ℝ) (hx : 0 < x) (ht : 0 < t) :
    deriv (fun x ↦ (3 * t + x) / (t + x) ^ 3) x = (-(8 * t + 2 * x)) / (t + x) ^ 4 := by
  have hder : HasDerivAt (fun x ↦ (3 * t + x) / (t + x) ^ 3) _ x :=
    ((hasDerivAt_id' _).const_add (3 * t)).fun_div (((hasDerivAt_id' _).const_add t).fun_pow 3) (by positivity)
  rw [hder.deriv]
  field_simp
  ring

/-- For positive t, the x derivative of the 1s kernel at the contact limit x = 0 is −8/t³. -/
theorem range_kernel_slope_at_zero (t : ℝ) (ht : 0 < t) (hne : (t + 0) ^ 3 ≠ 0) :
    deriv (fun x ↦ (3 * t + x) / (t + x) ^ 3) 0 = (-8) / t ^ 3 := by
  have hder : HasDerivAt (fun x ↦ (3 * t + x) / (t + x) ^ 3) _ 0 :=
    ((hasDerivAt_id' _).const_add (3 * t)).fun_div (((hasDerivAt_id' _).const_add t).fun_pow 3) (by positivity)
  rw [hder.deriv]
  field_simp
  ring

/-- The x² coefficient 5(5n²+1)/(14n²) of the ns range factor equals the constant 25/14 plus 5/(14n²). -/
theorem ns_quadratic_range_coefficient_split (n : ℝ) (hn : 0 < n) :
    5 * (5 * n ^ 2 + 1) / (14 * n ^ 2) = 25 / 14 + 5 / (14 * n ^ 2) := by
  field_simp
  ring

/-- Inserting the contact strength 2πZb²/5 of a uniformly charged nucleus of radius b into the 1s contact formula gives the shielding change −(2/5)α²Z³b². -/
theorem nuclear_size_shielding_change_1s (Z al b : ℝ) (hZ : 0 < Z) (hal : 0 < al) (hb : 0 < b) :
    (-al ^ 2) * (2 * π * Z * b ^ 2 / 5) * Z ^ 2 / π = (-2) / 5 * al ^ 2 * Z ^ 3 * b ^ 2 := by
  field_simp

end VacuumPolarisationAndNuclearSizeCorrections
